import Mathlib

/-!
# Born scattering: steps in the golden-rule derivation and electron scattering on hydrogen

A nonrelativistic particle of mass ms and wave number ks scatters off a static, short-range central potential V, treated to first order (Born approximation); hb is ħ. In a periodic cube of side Ds, the matrix element M has modulus Vt/Ds³, where Vt = |∫V(r)exp(−i𝐪·𝐫)d³r| and 𝐪 is the wave-vector change. V acts for a time ts, and x = ω·ts/2, where hb·ω = E′−E is final minus initial energy.

For elastic electron scattering on ground-state hydrogen (fixed proton, no exchange), a is the Bohr radius, us = q²a²/4 and y = 1+us. The Born amplitude is a(2+us)/[2(1+us)²]. The screened Coulomb potential matched at q = 0 and large q has amplitude a/(1+2us). The transport cross section weights dσ/dΩ, the squared amplitude, by 1−cos θ, which is proportional to us; θ is the scattering angle. All variables are taken positive.
-/

open Real

namespace BornScatteringStepsInTheGolden

/-- At ω = 2x/ts, the factor 4sin²(ω·ts/2)/(hb·ω)² of the first-order transition probability, multiplied by the Jacobian d(E′−E)/dx with E′−E = 2·hb·x/ts, equals (2·ts/hb)·sin²x/x². -/
theorem transition_probability_factor_change_of_variable (x hb ts : ℝ) (hx : 0 < x) (hhb : 0 < hb) (hts : 0 < ts) :
    4 * (sin (2 * x / ts * ts / 2)) ^ 2 / (hb * (2 * x / ts)) ^ 2 * deriv (fun x ↦ 2 * hb * x / ts) x = 2 * ts / hb * (sin x) ^ 2 / x ^ 2 := by
  have hder : HasDerivAt (fun x ↦ 2 * hb * x / ts) _ x :=
    ((hasDerivAt_id' _).const_mul (2 * hb)).div_const ts
  rw [hder.deriv]
  field_simp
  ring

/-- The golden-rule expression (2π/hb)|M|²ρ, with ρ = Ds³·ms·ks/[(2π)³hb²] the number of states per unit energy and solid angle, equals ms·ks·Vt²/(4π²hb³Ds³). -/
theorem golden_rule_rate_in_box (ks Ds hb ms Vt : ℝ) (hks : 0 < ks) (hDs : 0 < Ds) (hhb : 0 < hb) (hms : 0 < ms)
    (hVt : 0 < Vt) :
    2 * π / hb * (Vt / Ds ^ 3) ^ 2 * Ds ^ 3 * ms * ks / ((2 * π) ^ 3 * hb ^ 2) = ms * ks * Vt ^ 2 / (4 * π ^ 2 * hb ^ 3 * Ds ^ 3) := by
  field_simp
  ring

/-- The golden-rule rate per unit solid angle, divided by the incident flux hb·ks/(ms·Ds³), equals the Born differential cross section [ms/(2π·hb²)]²Vt². -/
theorem rate_over_flux_eq_born_cross_section (ks Ds hb ms Vt : ℝ) (hks : 0 < ks) (hDs : 0 < Ds) (hhb : 0 < hb) (hms : 0 < ms)
    (hVt : 0 < Vt) :
    ms * ks * Vt ^ 2 / (4 * π ^ 2 * hb ^ 3 * Ds ^ 3) / (hb * ks / (ms * Ds ^ 3)) = (ms / (2 * π * hb ^ 2)) ^ 2 * Vt ^ 2 := by
  field_simp
  ring

/-- The integrand of the hydrogen transport cross section, which is (y−1)(1/y + 1/y²)² up to a factor independent of y, equals 1/y + 1/y² − 1/y³ − 1/y⁴. -/
theorem hydrogen_transport_integrand_expansion (y : ℝ) (hy : 0 < y) :
    (y - 1) * (1 / y + 1 / y ^ 2) ^ 2 = 1 / y + 1 / y ^ 2 - 1 / y ^ 3 - 1 / y ^ 4 := by
  field_simp
  ring

/-- The Born amplitude for hydrogen, divided by that of the matched screened Coulomb potential, equals 1 + us/[2(1+us)²]. -/
theorem hydrogen_to_screened_coulomb_amplitude_ratio (us : ℝ) (hus : 0 < us) :
    (2 + us) / (2 * (1 + us) ^ 2) * (1 + 2 * us) = 1 + us / (2 * (1 + us) ^ 2) := by
  field_simp
  ring

end BornScatteringStepsInTheGolden
